import Mathlib

/-!
# Even and odd rotational sums of a diatomic molecule with identical nuclei

A rigid diatomic molecule with identical nuclei and a symmetric electronic and vibrational state forms a dilute gas in full equilibrium. Each nucleus has spin s and g = 2s+1 spin states. The exchange sign et is +1 for bosons and −1 for fermions. Even rotational levels J admit g(g+et)/2 nuclear spin states, odd levels g(g−et)/2.

With y the rotational temperature divided by the temperature, a and b are the sums of (2J+1)·exp(−yJ(J+1)) over even and odd J respectively; the theorems treat them as positive reals. Write δ = (a−b)/(a+b).

The real variable n has two roles. It indexes the Poisson-summed series for a−b, whose terms contain exp(−(2n+1)²π²/(4y)). It also stands for J when a+b is read as a trapezoidal sum for the integral of exp(−yx) over x ≥ 0 with nodes x = J(J+1).
-/

open Real

namespace EvenAndOddRotationalSumsOf

/-- The even and odd rotational sums, weighted by their numbers of nuclear spin states, add up to g²(a+b)/2 times the factor 1 + et·δ/g. -/
theorem partition_function_in_terms_of_even_odd_difference (g a b et : ℝ) (hg : 0 < g) (ha : 0 < a) (hb : 0 < b) :
    g * (g + et) / 2 * a + g * (g - et) / 2 * b = g ^ 2 * (a + b) / 2 * (1 + et * (a - b) / ((a + b) * g)) := by
  field_simp
  ring

/-- The squares (2n+3)² and (2n+1)², which appear in the exponents of successive terms of the Poisson-summed series, differ by 8(n+1). -/
theorem difference_of_successive_odd_squares_in_poisson_exponents (n : ℝ) :
    (2 * n + 3) ^ 2 - (2 * n + 1) ^ 2 = 8 * (n + 1) := by
  ring

/-- Half the distance between the nodes (n−1)n and (n+1)(n+2), the trapezoidal weight of the interior node n(n+1), equals 2n+1, the degeneracy of rotational level n. -/
theorem trapezoid_weight_equals_rotational_degeneracy (n : ℝ) :
    ((n + 1) * (n + 2) - (n - 1) * n) / 2 = 2 * n + 1 := by
  ring

/-- For fermionic nuclei, with spin weights g(g−1)/2 for even and g(g+1)/2 for odd levels and a nonzero partition function, the fraction of molecules in odd levels times 2(g−δ) equals (g+1)(1−δ). -/
theorem odd_level_fraction_for_fermionic_nuclei (g a b : ℝ) (hg : 0 < g) (ha : 0 < a) (hb : 0 < b)
    (hne : g * (g - 1) / 2 * a + g * (g + 1) / 2 * b ≠ 0) :
    g * (g + 1) / 2 * b / (g * (g - 1) / 2 * a + g * (g + 1) / 2 * b) * (2 * (g - (a - b) / (a + b))) = (g + 1) * (1 - (a - b) / (a + b)) := by
  grind

end EvenAndOddRotationalSumsOf
